import Mathlib

/-!
# Loss probability and wall speed of hydrogen atoms at a steel surface

Hydrogen atoms in molecular hydrogen strike a steel wall, where each is lost with probability gm or returns to the gas. The atom density at the wall is nd, the mean thermal speed is W, and the net atom flux into the wall is J. The part of the velocity distribution even in the velocity component normal to the wall is taken as Maxwellian, and the odd part carries half of J through each half of velocity space. The arriving flux is then nd·W/4 + J/2 and the returning flux nd·W/4 − J/2. The wall speed S is the ratio J/nd. In terms of S and W, the loss probability is written as S/(W/4 + S/2).
-/

open Real

namespace LossProbabilityAndWallSpeedOf

/-- If the net flux into the wall is J = gm·nd·W/(2(2 − gm)), then the returning flux is the fraction 1 − gm of the arriving flux. -/
theorem returning_flux_eq_unlost_fraction_of_arriving_flux (W nd gm J : ℝ) (hW : 0 < W) (hnd : 0 < nd) (hgm : 0 < gm) (hne : 2 * (2 - gm) ≠ 0)
    (eJ : J = gm * nd * W / (2 * (2 - gm))) :
    nd * W / 4 - J / 2 = (1 - gm) * (nd * W / 4 + J / 2) := by
  subst eJ
  grind

/-- At fixed mean thermal speed, the logarithmic derivative of the loss probability with respect to the wall speed, ∂ln g/∂ln S with g = S/(W/4 + S/2), is 1 − g/2. -/
theorem log_sensitivity_of_loss_probability_to_wall_speed (S W : ℝ) (hS : 0 < S) (hW : 0 < W) :
    S * deriv (fun S ↦ log (S / (W / 4 + S / 2))) S = 1 - S / (W / 4 + S / 2) / 2 := by
  have hder : HasDerivAt (fun S ↦ log (S / (W / 4 + S / 2))) _ S :=
    ((hasDerivAt_id' _).fun_div (((hasDerivAt_id' _).div_const 2).const_add (W / 4)) (by positivity)).log (by positivity)
  rw [hder.deriv]
  field_simp

/-- At fixed wall speed, the logarithmic derivative of the loss probability with respect to the mean thermal speed, ∂ln g/∂ln W with g = S/(W/4 + S/2), is −(1 − g/2). -/
theorem log_sensitivity_of_loss_probability_to_thermal_speed (S W : ℝ) (hS : 0 < S) (hW : 0 < W) :
    W * deriv (fun W ↦ log (S / (W / 4 + S / 2))) W = -(1 - S / (W / 4 + S / 2) / 2) := by
  have hder : HasDerivAt (fun W ↦ log (S / (W / 4 + S / 2))) _ W :=
    ((hasDerivAt_const _ S).fun_div (((hasDerivAt_id' _).div_const 4).add_const (S / 2)) (by positivity)).log (by positivity)
  rw [hder.deriv]
  field_simp
  ring

end LossProbabilityAndWallSpeedOf
